import Mathlib

/-!
# Contact-line drag and the reach of a curing resin

A Newtonian resin is drawn by capillarity into the gap between two parallel plates while its viscosity grows exponentially with time. The flow is slow, and inertia and gravity are neglected.

Near the moving contact line, the liquid is modelled as a wedge whose angle a is the equilibrium contact angle in radians. In polar coordinates (r, φ) moving with the line, the wall lies at φ = 0 and the free surface at φ = a. The stream function is r·v·f(φ), where v is the speed of the line and f(φ) = (a sin φ − φ sin a cos(a − φ)) / (a − sin a cos a).

Drag near the line acts like an extra length B of filled channel. The final filled length is then √(M² + B²) − B, where M is the final filled length without this drag.
-/

open Real

namespace ContactLineDragAndTheReach

/-- The angular factor f of the stream function is zero at the wall, φ = 0. -/
theorem stream_function_zero_at_wall (a : ℝ) (ha : 0 < a) (hne : a - sin a * cos a ≠ 0) :
    (a * sin 0 - 0 * sin a * cos (a - 0)) / (a - sin a * cos a) = 0 := by
  norm_num

/-- The angular factor f of the stream function is zero at the free surface, φ = a. -/
theorem stream_function_zero_at_free_surface (a : ℝ) (ha : 0 < a) (hne : a - sin a * cos a ≠ 0) :
    (a * sin a - a * sin a * cos (a - a)) / (a - sin a * cos a) = 0 := by
  norm_num

/-- The derivative of the final filled length √(M² + B²) − B with respect to the extra length B is −1 at B = 0. -/
theorem deriv_final_length_at_zero_drag (M : ℝ) (hM : 0 < M) :
    deriv (fun B ↦ √(M ^ 2 + B ^ 2) - B) 0 = -1 := by
  have hder : HasDerivAt (fun B ↦ √(M ^ 2 + B ^ 2) - B) _ 0 :=
    ((((hasDerivAt_id' _).fun_pow 2).const_add (M ^ 2)).sqrt (by positivity)).fun_sub (hasDerivAt_id' _)
  rw [hder.deriv]
  ring

end ContactLineDragAndTheReach
